import Mathlib

/-!
# Chain model of a zinc impurity in copper: resolvent and perturbation determinant

A zinc impurity in copper is modelled by a semi-infinite chain of orbitals |n⟩, n = 0, 1, 2, …, with the impurity at site 0. The host Hamiltonian is H₀ = t Σₙ (|n⟩⟨n+1| + |n+1⟩⟨n|), with hopping energy t, and the impurity potential is V = ut(|0⟩⟨0| + |1⟩⟨1|). The dimensionless variable w parametrises the energy as z = t(w + 1/w). Decaying solutions ψₙ have |w| < 1; the theorems take w real and positive. The perturbation determinant D = det[1 − V(z − H₀)⁻¹] of this model is taken as given: D = 1 − 2uw + u²w² − uw³. With a half-filled band and one added electron, the Friedel sum rule fixes u = −1. The symbol Done stands for the polynomial 1 + 2w + w² + w³.
-/

open Real

namespace ChainModelOfAZincImpurity

/-- For w > 0, the amplitudes ψ₀ = w/t and ψ₁ = w²/t satisfy zψ₀ − tψ₁ = 1, the site-0 component of (z − H₀)ψ = |0⟩. -/
theorem source_at_site_zero_equation_at_site_zero (w : ℝ) (hw : 0 < w) :
    (w + 1 / w) * w - w ^ 2 = 1 := by
  field_simp
  ring

/-- For w > 0, the amplitudes ψ₀ = w²/t, ψ₁ = (1 + w²)w/t and ψ₂ = (1 + w²)w²/t satisfy zψ₁ − tψ₀ − tψ₂ = 1, the site-1 component of (z − H₀)ψ = |1⟩. -/
theorem source_at_site_one_equation_at_site_one (w : ℝ) (hw : 0 < w) :
    (w + 1 / w) * (1 + w ^ 2) * w - w ^ 2 - (1 + w ^ 2) * w ^ 2 = 1 := by
  field_simp
  ring

/-- For u = −1 and w > 0, the expression 1 − 2uw + u²w² − uw³ for the perturbation determinant equals 1 + 2w + w² + w³. -/
theorem determinant_polynomial_at_u_neg_one (w Done : ℝ) (hw : 0 < w) (eDone : Done = 1 + 2 * w + w ^ 2 + w ^ 3) :
    1 - 2 * (-1) * w + (-1) ^ 2 * w ^ 2 - (-1) * w ^ 3 = Done := by
  subst eDone
  ring

end ChainModelOfAZincImpurity
